import Mathlib

/-!
# Squeeze flow of an adhesive film between two circular pads

A thin film of incompressible Newtonian liquid is squeezed, without inertia or slip, between parallel circular pads. Point particles follow the liquid. The gap is g, and v > 0 is the speed at which it closes (v = −dg/dt). The distance from the axis is r, and z is the height above the midplane, so the pads sit at z = ±g/2. The radial and axial velocities are taken as given:

u = (3rv/(4g))·(1 − 4z²/g²),
w = −(3v/4)·(2z/g − (2z/g)³/3).

Progress of the squeeze is measured by s = ln(initial gap/g). A particle above the midplane starts at scaled height 2z/g = b, and Cb = b²/(1 − b²). Y = √(Cb·exp(−s)/(1 + Cb·exp(−s))) is the expression for its scaled height at s. In this flow, a particle's scaled height η = 2z/g obeys dη/ds = −η(1 − η²)/2.
-/

open Real

namespace SqueezeFlowOfAnAdhesiveFilm

/-- The radial velocity u and the axial velocity w satisfy the incompressibility condition (1/r)·∂(ru)/∂r + ∂w/∂z = 0. -/
theorem squeeze_flow_is_divergence_free (r g v z : ℝ) (hr : 0 < r) (hg : 0 < g) (hv : 0 < v) :
    deriv (fun r ↦ r * (3 * r * v / (4 * g) * (1 - 4 * z ^ 2 / g ^ 2))) r / r + deriv (fun z ↦ (-3) * v / 4 * (2 * z / g - (2 * z / g) ^ 3 / 3)) z = 0 := by
  have hder1 : HasDerivAt (fun r ↦ r * (3 * r * v / (4 * g) * (1 - 4 * z ^ 2 / g ^ 2))) _ r :=
    (hasDerivAt_id' _).fun_mul (((((hasDerivAt_id' _).const_mul 3).mul_const v).div_const (4 * g)).mul_const (1 - 4 * z ^ 2 / g ^ 2))
  have hder2 : HasDerivAt (fun z ↦ (-3) * v / 4 * (2 * z / g - (2 * z / g) ^ 3 / 3)) _ z :=
    ((((hasDerivAt_id' _).const_mul 2).div_const g).fun_sub (((((hasDerivAt_id' _).const_mul 2).div_const g).fun_pow 3).div_const 3)).const_mul ((-3) * v / 4)
  rw [hder1.deriv, hder2.deriv]
  grind

/-- At z = g/2 the axial velocity w equals −v/2, the velocity of the upper pad. -/
theorem axial_velocity_at_upper_pad_equals_pad_velocity (g v : ℝ) (hg : 0 < g) (hv : 0 < v) :
    (-3) * v / 4 * (2 * (g / 2) / g - (2 * (g / 2) / g) ^ 3 / 3) = (-v) / 2 := by
  field_simp
  ring

/-- For s > 0, b > 0 and nonzero denominators, Y = √(Cb·exp(−s)/(1 + Cb·exp(−s))) with Cb = b²/(1 − b²) satisfies the equation for a particle's scaled height, dY/ds = −Y(1 − Y²)/2. -/
theorem scaled_height_solves_particle_path_equation (s b Cb Y : ℝ) (hs : 0 < s) (hb : 0 < b) (hne : 1 - b ^ 2 ≠ 0)
    (hne1 : 1 + Cb * exp (-s) ≠ 0) (hne2 : 1 + b ^ 2 / (1 - b ^ 2) * exp (-s) ≠ 0)
    (eCb : Cb = b ^ 2 / (1 - b ^ 2)) (eY : Y = √(Cb * exp (-s) / (1 + Cb * exp (-s)))) :
    deriv (fun s ↦ √(b ^ 2 / (1 - b ^ 2) * exp (-s) / (1 + b ^ 2 / (1 - b ^ 2) * exp (-s)))) s = (-Y) * (1 - Y ^ 2) / 2 := by
  subst eY eCb
  have hder : HasDerivAt (fun s ↦ √(b ^ 2 / (1 - b ^ 2) * exp (-s) / (1 + b ^ 2 / (1 - b ^ 2) * exp (-s)))) _ s :=
    (((hasDerivAt_id' _).fun_neg.exp.const_mul (b ^ 2 / (1 - b ^ 2))).fun_div (((hasDerivAt_id' _).fun_neg.exp.const_mul (b ^ 2 / (1 - b ^ 2))).const_add 1) hne2).sqrt (by positivity)
  rw [hder.deriv]
  grind

/-- On the midplane z = 0, the rate of area expansion (1/r)·∂(ru)/∂r equals 3v/(2g), the same at every radius r > 0. -/
theorem midplane_expansion_rate_is_uniform (r g v : ℝ) (hr : 0 < r) (hg : 0 < g) (hv : 0 < v) :
    deriv (fun r ↦ r * (3 * r * v / (4 * g) * (1 - 4 * 0 ^ 2 / g ^ 2))) r / r = 3 * v / (2 * g) := by
  have hder : HasDerivAt (fun r ↦ r * (3 * r * v / (4 * g) * (1 - 4 * 0 ^ 2 / g ^ 2))) _ r :=
    (hasDerivAt_id' _).fun_mul (((((hasDerivAt_id' _).const_mul 3).mul_const v).div_const (4 * g)).mul_const (1 - 4 * 0 ^ 2 / g ^ 2))
  rw [hder.deriv]
  field_simp
  ring

end SqueezeFlowOfAnAdhesiveFilm
